import Mathlib

/-!
# Proton stopping power from two readings: slope and error coefficients

A bare proton of kinetic energy x slows down in silicon. Its electronic stopping power, the energy lost per path length, is taken from the nonrelativistic Bethe formula as A ln(Bx)/x. Here A = 2πnk²M/mₑ and B = 4mₑ/(MI), with n the electron density, I the constant mean excitation energy, M the proton mass, mₑ the electron mass and k = e²/(4πε₀), where e is the elementary charge and ε₀ the vacuum permittivity.

Stopping powers S₁ and S₂ are read at the fixed energies x₁ and x₂. Let p = x₁S₁, q = x₂S₂ and s = ln(x₂/x₁), so that A = (q − p)/s and ln(Bx₁) = sp/(q − p). The logarithm of the peak stopping power equals ln A + ln(Bx₁) up to a constant.
-/

open Real

namespace ProtonStoppingPowerFromTwoReadings

/-- The derivative of the stopping power A ln(Bx)/x with respect to the proton energy x is A(1 − ln(Bx))/x². -/
theorem deriv_stopping_power_wrt_energy (x A B : ℝ) (hx : 0 < x) (hA : 0 < A) (hB : 0 < B) :
    deriv (fun x ↦ A * log (B * x) / x) x = A * (1 - log (B * x)) / x ^ 2 := by
  have hder : HasDerivAt (fun x ↦ A * log (B * x) / x) _ x :=
    ((((hasDerivAt_id' _).const_mul B).log (by positivity)).const_mul A).fun_div (hasDerivAt_id' _) (by positivity)
  rw [hder.deriv]
  field_simp

/-- The derivative of ln(Bx₁), written as sp/(q − p), with respect to p at fixed q and s is sq/(q − p)². -/
theorem deriv_stopping_logarithm_wrt_p (p q s : ℝ) (hp : 0 < p) (hq : 0 < q) (hs : 0 < s) (hne : q - p ≠ 0)
    (hne1 : (q - p) ^ 2 ≠ 0) :
    deriv (fun p ↦ s * p / (q - p)) p = s * q / (q - p) ^ 2 := by
  have hder : HasDerivAt (fun p ↦ s * p / (q - p)) _ p :=
    ((hasDerivAt_id' _).const_mul s).fun_div ((hasDerivAt_id' _).const_sub q) hne
  rw [hder.deriv]
  ring

/-- The derivative of ln(Bx₁), written as sp/(q − p), with respect to q at fixed p and s is −sp/(q − p)². -/
theorem deriv_stopping_logarithm_wrt_q (p q s : ℝ) (hp : 0 < p) (hq : 0 < q) (hs : 0 < s) (hne : q - p ≠ 0)
    (hne1 : (q - p) ^ 2 ≠ 0) :
    deriv (fun q ↦ s * p / (q - p)) q = (-s) * p / (q - p) ^ 2 := by
  have hder : HasDerivAt (fun q ↦ s * p / (q - p)) _ q :=
    (hasDerivAt_const _ (s * p)).fun_div ((hasDerivAt_id' _).sub_const p) hne
  rw [hder.deriv]
  ring

/-- The derivative of the logarithm of the peak stopping power with respect to p at fixed q and s is (sq − (q − p))/(q − p)². -/
theorem deriv_log_peak_stopping_power_wrt_p (p q s : ℝ) (hp : 0 < p) (hq : 0 < q) (hs : 0 < s) (hne : q - p ≠ 0)
    (hne1 : (q - p) ^ 2 ≠ 0) :
    deriv (fun p ↦ log ((q - p) / s) + s * p / (q - p)) p = (s * q - (q - p)) / (q - p) ^ 2 := by
  have hder : HasDerivAt (fun p ↦ log ((q - p) / s) + s * p / (q - p)) _ p :=
    ((((hasDerivAt_id' _).const_sub q).div_const s).log (by positivity)).fun_add (((hasDerivAt_id' _).const_mul s).fun_div ((hasDerivAt_id' _).const_sub q) hne)
  rw [hder.deriv]
  field_simp
  ring

/-- The derivative of the logarithm of the peak stopping power with respect to q at fixed p and s is −(sp − (q − p))/(q − p)². -/
theorem deriv_log_peak_stopping_power_wrt_q (p q s : ℝ) (hp : 0 < p) (hq : 0 < q) (hs : 0 < s) (hne : q - p ≠ 0)
    (hne1 : (q - p) ^ 2 ≠ 0) :
    deriv (fun q ↦ log ((q - p) / s) + s * p / (q - p)) q = (-(s * p - (q - p))) / (q - p) ^ 2 := by
  have hder : HasDerivAt (fun q ↦ log ((q - p) / s) + s * p / (q - p)) _ q :=
    ((((hasDerivAt_id' _).sub_const p).div_const s).log (by positivity)).fun_add ((hasDerivAt_const _ (s * p)).fun_div ((hasDerivAt_id' _).sub_const p) hne)
  rw [hder.deriv]
  field_simp
  ring

end ProtonStoppingPowerFromTwoReadings
